import Mathlib

/-!
# Closed forms for Sancho–Rubio decimation of a dimerised chain

Sancho–Rubio decimation repeatedly eliminates alternate layers of a semi-infinite dimerised chain, each layer being one atom with two zero-energy orbitals. The coupling s1 acts within an atom and s2 between neighbouring atoms. The Bloch factor per layer is l, and X stands for l^(2ⁿ) after n steps. These four are taken real and positive. Define ps = s1 + s2·l, qs = s1 + s2/l and rs = qs/ps. The Bloch equation gives the energy zs = √(ps·qs).

Three closed forms after n steps are taken as given. The effective coupling between remaining layers is taus = s1(rs−1)X/(1−rs·X²). The diagonal element of zs minus the effective Hamiltonian of an interior layer is wₙ = zs·s1(1−X²)/[ps(1−rs·X²)]. The relative error of the estimated Green's function on the end orbital is (rs·l²−1)X²/(1−rs·l²X²).
-/

open Real

namespace ClosedFormsForSanchoRubioDecimation

/-- The product ps·qs, which is the squared energy in the Bloch equation, equals s1² + s2² + s1·s2(l + 1/l). -/
theorem squared_energy_in_terms_of_bloch_factor (l s1 s2 ps qs : ℝ) (hl : 0 < l) (hs1 : 0 < s1) (hs2 : 0 < s2) (eps : ps = s1 + s2 * l)
    (eqs : qs = s1 + s2 / l) :
    ps * qs = s1 ^ 2 + s2 ^ 2 + s1 * s2 * (l + 1 / l) := by
  subst eqs eps
  field_simp
  ring

/-- At step zero, where X = l, the closed form for the diagonal element wₙ equals the energy zs, provided its denominator is non-zero. -/
theorem diagonal_element_at_step_zero_eq_energy (l s1 s2 ps qs zs : ℝ) (hl : 0 < l) (hs1 : 0 < s1) (hs2 : 0 < s2)
    (hne : (s1 + s2 * l) * (1 - (s1 + s2 / l) / (s1 + s2 * l) * l ^ 2) ≠ 0)
    (eps : ps = s1 + s2 * l) (eqs : qs = s1 + s2 / l) (ezs : zs = √(ps * qs)) :
    √((s1 + s2 * l) * (s1 + s2 / l)) * s1 * (1 - l ^ 2) / ((s1 + s2 * l) * (1 - (s1 + s2 / l) / (s1 + s2 * l) * l ^ 2)) = zs := by
  subst ezs eqs eps
  grind

/-- With the coupling ratio r = s1/s2, the closed form for the effective coupling taus equals s1(1/l − l)X/(r + l − r·X² − X²/l), provided the denominators of both forms are non-zero. -/
theorem effective_coupling_in_terms_of_bloch_factor (l X s1 s2 ps qs rs taus : ℝ) (hl : 0 < l) (hX : 0 < X) (hs1 : 0 < s1) (hs2 : 0 < s2)
    (hne : 1 - rs * X ^ 2 ≠ 0) (hne1 : s1 / s2 + l - s1 / s2 * X ^ 2 - X ^ 2 / l ≠ 0)
    (eps : ps = s1 + s2 * l) (eqs : qs = s1 + s2 / l) (ers : rs = qs / ps)
    (etaus : taus = s1 * (rs - 1) * X / (1 - rs * X ^ 2)) :
    taus = s1 * (1 / l - l) * X / (s1 / s2 + l - s1 / s2 * X ^ 2 - X ^ 2 / l) := by
  subst etaus ers eqs eps
  field_simp
  ring

/-- With the coupling ratio r = s1/s2, the closed form for the relative error of the end-orbital Green's function equals r(l² − 1)X²/(r + l − r·l²X² − l·X²), provided the denominators of both forms are non-zero. -/
theorem relative_error_in_terms_of_bloch_factor (l X s1 s2 ps qs rs : ℝ) (hl : 0 < l) (hX : 0 < X) (hs1 : 0 < s1) (hs2 : 0 < s2)
    (hne : 1 - rs * l ^ 2 * X ^ 2 ≠ 0)
    (hne1 : s1 / s2 + l - s1 / s2 * l ^ 2 * X ^ 2 - l * X ^ 2 ≠ 0) (eps : ps = s1 + s2 * l)
    (eqs : qs = s1 + s2 / l) (ers : rs = qs / ps) :
    (rs * l ^ 2 - 1) * X ^ 2 / (1 - rs * l ^ 2 * X ^ 2) = s1 / s2 * (l ^ 2 - 1) * X ^ 2 / (s1 / s2 + l - s1 / s2 * l ^ 2 * X ^ 2 - l * X ^ 2) := by
  subst ers eqs eps
  field_simp
  ring

end ClosedFormsForSanchoRubioDecimation
